import Mathlib

/-!
# Resistivity saturation and defects in a parallel-resistor model

A metallic film conducts through two parallel channels: an ideal one and a constant one with the saturation resistivity rs, which depends neither on temperature nor on defects. The ideal resistivity, ri or rj in two states of the film, is the sum of a residual part r0 due to defects and a phonon part rp. The saturation factor of a state is rs divided by the sum of its ideal resistivity and rs.

In the temperature derivative, x is the absolute temperature and the phonon part is b·x⁵, with b its constant coefficient. In the derivative with respect to r0, b is instead the temperature derivative of the phonon part at a fixed temperature.

For the Bloch–Grüneisen integrand, t is the temperature divided by the Debye temperature, and u is t times the original integration variable.
-/

open Real

namespace ResistivitySaturationAndDefectsInA

/-- The resistivity of the two parallel channels equals the saturation resistivity minus its square divided by the sum of the ideal and saturation resistivities. -/
theorem parallel_resistivity_eq_saturation_sub (ri rs : ℝ) (hri : 0 < ri) (hrs : 0 < rs) :
    1 / (1 / ri + 1 / rs) = rs - rs ^ 2 / (ri + rs) := by
  field_simp
  ring

/-- The difference between the film resistivities in two states is the difference between their ideal resistivities times the saturation factors of both states. -/
theorem resistivity_difference_eq_saturation_factors_mul (ri rj rs : ℝ) (hri : 0 < ri) (hrj : 0 < rj) (hrs : 0 < rs) :
    ri * rs / (ri + rs) - rj * rs / (rj + rs) = rs / (ri + rs) * (rs / (rj + rs)) * (ri - rj) := by
  field_simp
  ring

/-- For a phonon part proportional to the fifth power of temperature, the temperature derivative of the film resistivity is the square of the saturation factor times the temperature derivative of the phonon part. -/
theorem temperature_slope_for_fifth_power_phonon_part (x rs r0 b : ℝ) (hx : 0 < x) (hrs : 0 < rs) (hr0 : 0 < r0) (hb : 0 < b) :
    deriv (fun x ↦ (r0 + b * x ^ 5) * rs / (r0 + b * x ^ 5 + rs)) x = (1 - (r0 + b * x ^ 5) / (r0 + b * x ^ 5 + rs)) ^ 2 * 5 * b * x ^ 4 := by
  have hder : HasDerivAt (fun x ↦ (r0 + b * x ^ 5) * rs / (r0 + b * x ^ 5 + rs)) _ x :=
    (((((hasDerivAt_id' _).fun_pow 5).const_mul b).const_add r0).mul_const rs).fun_div (((((hasDerivAt_id' _).fun_pow 5).const_mul b).const_add r0).add_const rs) (by positivity)
  rw [hder.deriv]
  field_simp
  ring

/-- With z = u/(2t), the derivative of t·z²/sinh² z with respect to the reduced temperature t at fixed u is (z²/sinh² z)·(2z·coth z − 1). -/
theorem deriv_bloch_gruneisen_integrand (t u : ℝ) (ht : 0 < t) (hu : 0 < u) :
    deriv (fun t ↦ t * (u / (2 * t)) ^ 2 / (sinh (u / (2 * t))) ^ 2) t = (u / (2 * t)) ^ 2 / (sinh (u / (2 * t))) ^ 2 * (2 * (u / (2 * t)) * cosh (u / (2 * t)) / sinh (u / (2 * t)) - 1) := by
  have hder : HasDerivAt (fun t ↦ t * (u / (2 * t)) ^ 2 / (sinh (u / (2 * t))) ^ 2) _ t :=
    ((hasDerivAt_id' _).fun_mul (((hasDerivAt_const _ u).fun_div ((hasDerivAt_id' _).const_mul 2) (by positivity)).fun_pow 2)).fun_div (((hasDerivAt_const _ u).fun_div ((hasDerivAt_id' _).const_mul 2) (by positivity)).sinh.fun_pow 2) (by positivity)
  rw [hder.deriv]
  grind

/-- At fixed temperature, the derivative of the film's resistivity slope with respect to the ideal residual resistivity is −2/rs times the cube of the saturation factor times the phonon slope. -/
theorem deriv_temperature_slope_wrt_residual_resistivity (rs r0 rp b : ℝ) (hrs : 0 < rs) (hr0 : 0 < r0) (hrp : 0 < rp) (hb : 0 < b) :
    deriv (fun r0 ↦ rs ^ 2 * b / (r0 + rp + rs) ^ 2) r0 = (-2) / rs * (1 - (r0 + rp) / (r0 + rp + rs)) ^ 3 * b := by
  have hder : HasDerivAt (fun r0 ↦ rs ^ 2 * b / (r0 + rp + rs) ^ 2) _ r0 :=
    (hasDerivAt_const _ (rs ^ 2 * b)).fun_div ((((hasDerivAt_id' _).add_const rp).add_const rs).fun_pow 2) (by positivity)
  rw [hder.deriv]
  field_simp
  ring

/-- The film resistivity with both defect and phonon parts present, minus the film resistivities with each part alone, equals −rs·r0·rp·(r0 + rp + 2rs) / ((r0 + rs)(rp + rs)(r0 + rp + rs)). -/
theorem matthiessen_deviation_eq (rs r0 rp : ℝ) (hrs : 0 < rs) (hr0 : 0 < r0) (hrp : 0 < rp) :
    (r0 + rp) * rs / (r0 + rp + rs) - r0 * rs / (r0 + rs) - rp * rs / (rp + rs) = (-rs) * r0 * rp * (r0 + rp + 2 * rs) / ((r0 + rs) * (rp + rs) * (r0 + rp + rs)) := by
  field_simp
  ring

end ResistivitySaturationAndDefectsInA
